import Mathlib

/-!
# The instanton of a proton in a symmetric double well

A proton of mass m moves along a symmetric O–H–O bridge in the model potential V(1−4y²/d²)², with y the displacement from the midpoint, V the barrier height, d the distance between the minima and ω²=32V/(md²). The coordinate x=y/d+1/2 puts the minima at 0 and 1; gs=ħω/(32V) is the coupling; sig is σ(x)=x²/2−x³/3, an antiderivative of W(x)=x(1−x); tau is imaginary time τ in units of 1/ω; xI=1/(1+exp(−τ)) is the instanton.

Fluctuations about the instanton and about a minimum are governed by M=−∂²/∂τ²+1−6xI(1−xI) and M₀=−∂²/∂τ²+1. For a shift λ>0, kap is κ=√(1+λ). It is taken as given that u=exp(κτ)p(T), with T=tanh(τ/2) and p(T)=3T²−6κT+4κ²−1, solves (M+λ)u=0, and that by the Gel'fand–Yaglom theorem det(M+λ)/det(M₀+λ)=p(1)/p(−1). The symbol dratio is the closed form (κ−1)(2κ−1)/((κ+1)(2κ+1)) for this ratio.
-/

open Real

namespace TheInstantonOfAProtonIn

/-- For x > 0 and gs > 0, the potential in units of ħω, (1 − 4(x − 1/2)²)²/(32 gs), equals x²(1 − x)²/(2 gs). -/
theorem double_well_potential_in_scaled_coordinate (x gs : ℝ) (hx : 0 < x) (hgs : 0 < gs) :
    (1 - 4 * (x - 1 / 2) ^ 2) ^ 2 / (32 * gs) = x ^ 2 * (1 - x) ^ 2 / (2 * gs) := by
  ring

/-- For x > 0, reflection about the midpoint of the bridge gives σ(1 − x) = 1/6 − σ(x). -/
theorem sigma_reflection_about_midpoint (x sig : ℝ) (hx : 0 < x) (esig : sig = x ^ 2 / 2 - x ^ 3 / 3) :
    (1 - x) ^ 2 / 2 - (1 - x) ^ 3 / 3 = 1 / 6 - sig := by
  subst esig
  ring

/-- The instanton xI = 1/(1 + exp(−τ)) satisfies dxI/dτ = xI(1 − xI), that is, dxI/dτ = W(xI). -/
theorem instanton_satisfies_first_order_equation (tau xI : ℝ) (exI : xI = 1 / (1 + exp (-tau))) :
    deriv (fun tau ↦ 1 / (1 + exp (-tau))) tau = xI * (1 - xI) := by
  subst exI
  have hder : HasDerivAt (fun tau ↦ 1 / (1 + exp (-tau))) _ tau :=
    (hasDerivAt_const _ 1).fun_div ((hasDerivAt_id' _).fun_neg.exp.const_add 1) (by positivity)
  rw [hder.deriv]
  field_simp
  ring

/-- For κ > 0 and p(−1) ≠ 0, the polynomial p(T) = 3T² − 6κT + 4κ² − 1 of the fluctuation solution has the end-point ratio p(1)/p(−1) = (κ − 1)(2κ − 1)/((κ + 1)(2κ + 1)). -/
theorem fluctuation_polynomial_endpoint_ratio (kap dratio : ℝ) (hkap : 0 < kap)
    (hne : 3 * (-1) ^ 2 - 6 * kap * (-1) + 4 * kap ^ 2 - 1 ≠ 0)
    (edratio : dratio = (kap - 1) * (2 * kap - 1) / ((kap + 1) * (2 * kap + 1))) :
    (3 * 1 ^ 2 - 6 * kap * 1 + 4 * kap ^ 2 - 1) / (3 * (-1) ^ 2 - 6 * kap * (-1) + 4 * kap ^ 2 - 1) = dratio := by
  subst edratio
  grind

end TheInstantonOfAProtonIn
